import Mathlib

/-!
# Radial moments of a two-configuration singlet model of Li⁺

The Li⁺ singlet is modelled, in atomic units, by Ψ = [φ₁(r₁)φ₁(r₂) + t φ₂(r₁)φ₂(r₂)]/√(1+t²), with orthonormal natural orbitals φ₁ = √(ζ³/π) exp(−ζr) and φ₂ = (3−2ζr)φ₁/√3. Here r₁ and r₂ are the electrons' distances from the nucleus, ζ > 0 is the orbital exponent, and t is the signed ratio of the second configuration's amplitude to the first's. The occupation of φ₂ per spin is n = t²/(1+t²), and q = t/(1+t²) is the product of the two amplitudes.

The model's radial moments are taken as given: ζ⟨r₁⟩ = 3/2 + n, ζ²⟨r₁²⟩ = 3 + 6n and ζ²⟨r₁r₂⟩ = 9/4 + 4n + 3q/2.

In the first theorem, x is the occupation n. In the last, x is the scaled radius ζr, and the derivative is taken with respect to it.
-/

open Real

namespace RadialMomentsOfATwoConfiguration

/-- For a positive occupation x of φ₂, the ratio ⟨r₁²⟩/⟨r₁⟩² = (3+6x)/(3/2+x)² equals 12(1+2x)/(3+2x)². -/
theorem one_electron_moment_ratio_in_terms_of_occupation (x : ℝ) (hx : 0 < x) :
    (3 + 6 * x) / (3 / 2 + x) ^ 2 = 12 * (1 + 2 * x) / (3 + 2 * x) ^ 2 := by
  field_simp
  ring

/-- The scaled covariance of the two distances from the nucleus, ζ²(⟨r₁r₂⟩ − ⟨r₁⟩²), equals q(q + 3/2), where q = t/(1+t²). -/
theorem scaled_radial_covariance_factorises (t : ℝ) (hne : 1 + t ^ 2 ≠ 0) (hne1 : 2 * (1 + t ^ 2) ≠ 0) :
    9 / 4 + 4 * t ^ 2 / (1 + t ^ 2) + 3 * t / (2 * (1 + t ^ 2)) - (3 / 2 + t ^ 2 / (1 + t ^ 2)) ^ 2 = t / (1 + t ^ 2) * (t / (1 + t ^ 2) + 3 / 2) := by
  field_simp
  ring

/-- In terms of the amplitude ratio t, the relative covariance ⟨r₁r₂⟩/⟨r₁⟩² − 1 equals 2t(3+2t+3t²)/(3+5t²)². -/
theorem relative_radial_covariance_in_terms_of_amplitude_ratio (t : ℝ) (hne : (3 / 2 + t ^ 2 / (1 + t ^ 2)) ^ 2 ≠ 0) (hne1 : 1 + t ^ 2 ≠ 0)
    (hne2 : 2 * (1 + t ^ 2) ≠ 0) (hne3 : (3 + 5 * t ^ 2) ^ 2 ≠ 0) :
    (9 / 4 + 4 * t ^ 2 / (1 + t ^ 2) + 3 * t / (2 * (1 + t ^ 2))) / (3 / 2 + t ^ 2 / (1 + t ^ 2)) ^ 2 - 1 = 2 * t * (3 + 2 * t + 3 * t ^ 2) / (3 + 5 * t ^ 2) ^ 2 := by
  field_simp
  ring

/-- At scaled radius x > 0, the derivative of 4x³ exp(−2x)/√3 with respect to x is 4x² exp(−2x)(3−2x)/√3, which is the radial density of the product φ₁φ₂ per unit x. -/
theorem antiderivative_of_radial_overlap_density (x : ℝ) (hx : 0 < x) :
    deriv (fun x ↦ 4 * x ^ 3 * exp ((-2) * x) / √3) x = 4 * x ^ 2 * exp ((-2) * x) * (3 - 2 * x) / √3 := by
  have hder : HasDerivAt (fun x ↦ 4 * x ^ 3 * exp ((-2) * x) / √3) _ x :=
    ((((hasDerivAt_id' _).fun_pow 3).const_mul 4).fun_mul ((hasDerivAt_id' _).const_mul (-2)).exp).div_const (√3)
  rw [hder.deriv]
  ring

end RadialMomentsOfATwoConfiguration
